import Mathlib

/-!
# Disorder loss in a slow-light waveguide

A periodic dielectric film with weak, uncorrelated wall roughness and fixed mode shape loses power per unit length at the rate α = Aa·n + Bb·n². Here n is the group index, Aa the radiation coefficient and Bb the backscattering coefficient.

For a shallow corrugation near the stop band, s is the group index divided by that of the smooth film. The mode's backward-to-forward amplitude ratio r obeys r² = (s − 1)/(s + 1), and the squared field on a wall has modulation depth m = 2r/(1 + r²).

The flux radiated by a unit wall source is 1/(4π) times the angular integral of k₂²/(k₂² + k₁²tan²(k₁d/2)) + k₂²/(k₂² + k₁²cot²(k₁d/2)), where d is the film thickness and k₁, k₂ are the transverse wavenumbers in core and cladding. At zero index contrast these coincide, and y = k₁d/2 = k₂d/2.
-/

open Real

namespace DisorderLossInASlowLight

/-- For positive n, Aa and Bb, the log-log slope n·d(ln α)/dn of the loss α = Aa·n + Bb·n² equals 1 + n/(n + Aa/Bb), where Aa/Bb is the group index at which radiation and backscattering are equal. -/
theorem log_log_slope_of_loss (n Aa Bb : ℝ) (hn : 0 < n) (hAa : 0 < Aa) (hBb : 0 < Bb) :
    n * deriv (fun n ↦ log (Aa * n + Bb * n ^ 2)) n = 1 + n / (n + Aa / Bb) := by
  have hder : HasDerivAt (fun n ↦ log (Aa * n + Bb * n ^ 2)) _ n :=
    (((hasDerivAt_id' _).const_mul Aa).fun_add (((hasDerivAt_id' _).fun_pow 2).const_mul Bb)).log (by positivity)
  rw [hder.deriv]
  field_simp
  ring

/-- With r² = (s − 1)/(s + 1) for a positive slow-down factor s, the squared modulation depth 4r²/(1 + r²)² equals 1 − 1/s². -/
theorem squared_modulation_depth_from_slow_down_factor (s : ℝ) (hs : 0 < s) (hne : (1 + (s - 1) / (s + 1)) ^ 2 ≠ 0) :
    4 * ((s - 1) / (s + 1)) / (1 + (s - 1) / (s + 1)) ^ 2 = 1 - 1 / s ^ 2 := by
  grind

/-- At zero index contrast, the two terms of the angular integrand for the radiated flux sum to one, provided y is positive and the denominators are nonzero. -/
theorem radiation_integrand_eq_one_at_zero_contrast (y : ℝ) (hy : 0 < y) (hne : y ^ 2 + y ^ 2 * (tan y) ^ 2 ≠ 0)
    (hne1 : y ^ 2 + y ^ 2 / (tan y) ^ 2 ≠ 0) (hne2 : (tan y) ^ 2 ≠ 0) :
    y ^ 2 / (y ^ 2 + y ^ 2 * (tan y) ^ 2) + y ^ 2 / (y ^ 2 + y ^ 2 / (tan y) ^ 2) = 1 := by
  grind

end DisorderLossInASlowLight
